import Mathlib

/-!
# Dark counts from a single two-state defect in silicon

A single defect in depleted silicon is either occupied by an electron or empty. When occupied, it emits its electron to the conduction band at rate a; when empty, it emits a hole to the valence band at rate b, which fills it again. Both rates are constant and positive, the waiting times are independent, and no free carriers are captured. Every emitted electron is counted as dark charge, and there is no other source of counts. The time since an electron emission, which leaves the defect empty, is t, and Pocc is the probability that the defect is occupied at time t. The Fano factor is the variance of the number of counts divided by its mean; its limit for long exposures is (a² + b²)/(a + b)².
-/

open Real

namespace DarkCountsFromASingleTwo

/-- The occupation probability b/(a + b) · (1 − e^(−(a + b)t)) satisfies the rate equation dP/dt = −aP + b(1 − P) at every time t > 0. -/
theorem occupation_after_emission_satisfies_rate_equation (a b t Pocc : ℝ) (ha : 0 < a) (hb : 0 < b) (ht : 0 < t)
    (ePocc : Pocc = b / (a + b) * (1 - exp ((-(a + b)) * t))) :
    deriv (fun t ↦ b / (a + b) * (1 - exp ((-(a + b)) * t))) t = (-a) * Pocc + b * (1 - Pocc) := by
  subst ePocc
  have hder : HasDerivAt (fun t ↦ b / (a + b) * (1 - exp ((-(a + b)) * t))) _ t :=
    (((hasDerivAt_id' _).const_mul (-(a + b))).exp.const_sub 1).const_mul (b / (a + b))
  rw [hder.deriv]
  field_simp
  ring

/-- The long-time Fano factor (a² + b²)/(a + b)² equals 1/2 plus the term (a − b)²/(2(a + b)²), which contains the squared difference of the two emission rates. -/
theorem long_time_fano_factor_eq_half_add_rate_difference_term (a b : ℝ) (ha : 0 < a) (hb : 0 < b) :
    (a ^ 2 + b ^ 2) / (a + b) ^ 2 = 1 / 2 + (a - b) ^ 2 / (2 * (a + b) ^ 2) := by
  field_simp
  ring

end DarkCountsFromASingleTwo
